import Mathlib

/-!
# Sensitivity of a single-wavelength pyrometer temperature to emissivity and window transmission

A pyrometer views a surface at true temperature T through a window, at a single wavelength λ, and displays the radiance temperature Tᵣ. Premises: the Wien limit holds, the emissivity ε and the window transmission τ do not depend on temperature, and window emission, stray light and multiple reflections are excluded. The radiance balance then gives 1/T = 1/Tᵣ + (λ/c₂)·ln(ετ), where c₂ = hc/k_B is the second radiation constant.

In the theorems, u = 1/Tᵣ is the reciprocal of the reading, k = λ/c₂, em is the spectral emissivity ε, and tw is the window transmission τ. All four are positive, and log is the natural logarithm. The expression 1 / (u + k * log (em * tw)) is thus the inferred temperature T. Its denominator is assumed to be nonzero.
-/

open Real

namespace SensitivityOfASingleWavelengthPyrometer

/-- At fixed reading, wavelength and window transmission, the derivative of the inferred temperature T with respect to the emissivity ε is −(λ/c₂)·T²/ε. -/
theorem inferred_temperature_deriv_emissivity (u k em tw : ℝ) (hu : 0 < u) (hk : 0 < k) (hem : 0 < em) (htw : 0 < tw)
    (hne : u + k * log (em * tw) ≠ 0) :
    deriv (fun em ↦ 1 / (u + k * log (em * tw))) em = (-k) / em * (1 / (u + k * log (em * tw))) ^ 2 := by
  have hder : HasDerivAt (fun em ↦ 1 / (u + k * log (em * tw))) _ em :=
    (hasDerivAt_const _ 1).fun_div (((((hasDerivAt_id' _).mul_const tw).log (by positivity)).const_mul k).const_add u) hne
  rw [hder.deriv]
  field_simp
  ring

/-- At fixed reading, wavelength and emissivity, the derivative of the inferred temperature T with respect to the window transmission τ is −(λ/c₂)·T²/τ. -/
theorem inferred_temperature_deriv_window_transmission (u k em tw : ℝ) (hu : 0 < u) (hk : 0 < k) (hem : 0 < em) (htw : 0 < tw)
    (hne : u + k * log (em * tw) ≠ 0) :
    deriv (fun tw ↦ 1 / (u + k * log (em * tw))) tw = (-k) / tw * (1 / (u + k * log (em * tw))) ^ 2 := by
  have hder : HasDerivAt (fun tw ↦ 1 / (u + k * log (em * tw))) _ tw :=
    (hasDerivAt_const _ 1).fun_div (((((hasDerivAt_id' _).const_mul em).log (by positivity)).const_mul k).const_add u) hne
  rw [hder.deriv]
  field_simp
  ring

end SensitivityOfASingleWavelengthPyrometer
